import Mathlib

/-!
# Nucleation barrier of a spherical Cu₆Sn₅ cap on a copper pad

Cu₆Sn₅ nucleates from a supersaturated Sn–Pb melt on a flat, rigid, inert copper pad. The nucleus is an unstrained spherical cap with radius of curvature r. Interfacial energies are isotropic and size-independent, and the melt's chemical potentials stay fixed.

Here w = cos θ, with the contact angle θ measured through the nucleus; g is the nucleus–melt interfacial energy; v is the volume of one formula unit; and D is the driving force, the free energy released per formula unit.

The cap's volume is πr³(2 + w)(1 − w)²/3. Its interfacial work is πgr²[2(1 − w) − u(1 − w²)], where u is the pad–melt minus the pad–nucleus interfacial energy, divided by g. Young's equation sets u = w. The work of formation is then the shape factor (2 + w)(1 − w)²/4 times 4πr²g − 4πr³D/(3v), with critical radius 2gv/D.
-/

open Real

namespace NucleationBarrierOfASphericalCu

/-- For w = cos θ > 0, the angular factor of the cap's interfacial work with Young's equation inserted, 2(1 − w) − w(1 − w²), equals the angular factor of its volume, (2 + w)(1 − w)². -/
theorem interfacial_factor_eq_volume_factor_at_young_angle (w : ℝ) (hw : 0 < w) :
    2 * (1 - w) - w * (1 - w ^ 2) = (2 + w) * (1 - w) ^ 2 := by
  ring

/-- For positive g, v and D, the work of formation of a full sphere, 4πr²g − 4πr³D/(3v), equals 16πg³v²/(3D²) at the critical radius r = 2gv/D. -/
theorem sphere_work_of_formation_at_critical_radius (g v D : ℝ) (hg : 0 < g) (hv : 0 < v) (hD : 0 < D) :
    4 * π * (2 * g * v / D) ^ 2 * g - 4 * π * (2 * g * v / D) ^ 3 * D / (3 * v) = 16 * π * g ^ 3 * v ^ 2 / (3 * D ^ 2) := by
  field_simp
  ring

end NucleationBarrierOfASphericalCu
